import Mathlib

/-!
# Fermi occupations and the exchange integral of the uniform electron gas at finite temperature

Non-interacting Kohn–Sham electrons are in grand-canonical equilibrium at thermal energy tt = k_B·T > 0 and chemical potential mu. An orbital of energy en has the Fermi occupation f = 1/(exp((en − mu)/tt) + 1).

In the uniform gas the orbitals are plane waves, with the potential set to zero. Here x and w are two wave numbers in units of k_T = √(2m·tt)/ħ, with m the electron mass, and u = mu/tt is the reduced chemical potential, so the occupation is f(x) = 1/(exp(x² − u) + 1). The exchange free energy per volume is proportional to the integral of x·w·L·f(x)·f(w) over positive x and w, where L = ln|(x + w)/(x − w)|. For integration by parts, L is replaced by L_d = ½·ln[((x + w)² + d²)/((x − w)² + d²)], with a dimensionless smoothing parameter d > 0.
-/

open Real

namespace FermiOccupationsAndTheExchangeIntegral

/-- At fixed temperature and orbital energy, the thermal energy tt times the derivative of the Fermi occupation f with respect to the chemical potential mu equals f(1 − f). -/
theorem fermi_occupation_response_to_chemical_potential (tt en mu : ℝ) (htt : 0 < tt) :
    tt * deriv (fun mu ↦ 1 / (exp ((en - mu) / tt) + 1)) mu = 1 / (exp ((en - mu) / tt) + 1) * (1 - 1 / (exp ((en - mu) / tt) + 1)) := by
  have hder : HasDerivAt (fun mu ↦ 1 / (exp ((en - mu) / tt) + 1)) _ mu :=
    (hasDerivAt_const _ 1).fun_div ((((hasDerivAt_id' _).const_sub en).div_const tt).exp.add_const 1) (by positivity)
  rw [hder.deriv]
  field_simp
  ring

/-- For the occupation f = 1/(exp(x² − u) + 1) at reduced wave number x > 0 and reduced chemical potential u, the partial derivatives obey 2x·∂f/∂u = −∂f/∂x. -/
theorem occupation_derivatives_in_chemical_potential_and_wave_number (x u : ℝ) (hx : 0 < x) :
    2 * x * deriv (fun u ↦ 1 / (exp (x ^ 2 - u) + 1)) u = -deriv (fun x ↦ 1 / (exp (x ^ 2 - u) + 1)) x := by
  have hder1 : HasDerivAt (fun u ↦ 1 / (exp (x ^ 2 - u) + 1)) _ u :=
    (hasDerivAt_const _ 1).fun_div (((hasDerivAt_id' _).const_sub (x ^ 2)).exp.add_const 1) (by positivity)
  have hder2 : HasDerivAt (fun x ↦ 1 / (exp (x ^ 2 - u) + 1)) _ x :=
    (hasDerivAt_const _ 1).fun_div ((((hasDerivAt_id' _).fun_pow 2).sub_const u).exp.add_const 1) (by positivity)
  rw [hder1.deriv, hder2.deriv]
  ring

/-- For positive x, w and d, the symmetrised derivative (w·∂L_d/∂x + x·∂L_d/∂w)/2 of the smoothed logarithm equals ½·[(x + w)²/((x + w)² + d²) + (x − w)²/((x − w)² + d²)]. -/
theorem symmetrised_derivative_of_smoothed_exchange_logarithm (x w d : ℝ) (hx : 0 < x) (hw : 0 < w) (hd : 0 < d) (hne : (x - w) ^ 2 + d ^ 2 ≠ 0) :
    (w * deriv (fun x ↦ log (((x + w) ^ 2 + d ^ 2) / ((x - w) ^ 2 + d ^ 2)) / 2) x + x * deriv (fun w ↦ log (((x + w) ^ 2 + d ^ 2) / ((x - w) ^ 2 + d ^ 2)) / 2) w) / 2 = ((x + w) ^ 2 / ((x + w) ^ 2 + d ^ 2) + (x - w) ^ 2 / ((x - w) ^ 2 + d ^ 2)) / 2 := by
  have hder1 : HasDerivAt (fun x ↦ log (((x + w) ^ 2 + d ^ 2) / ((x - w) ^ 2 + d ^ 2)) / 2) _ x :=
    ((((((hasDerivAt_id' _).add_const w).fun_pow 2).add_const (d ^ 2)).fun_div ((((hasDerivAt_id' _).sub_const w).fun_pow 2).add_const (d ^ 2)) hne).log (by positivity)).div_const 2
  have hder2 : HasDerivAt (fun w ↦ log (((x + w) ^ 2 + d ^ 2) / ((x - w) ^ 2 + d ^ 2)) / 2) _ w :=
    ((((((hasDerivAt_id' _).const_add x).fun_pow 2).add_const (d ^ 2)).fun_div ((((hasDerivAt_id' _).const_sub x).fun_pow 2).add_const (d ^ 2)) hne).log (by positivity)).div_const 2
  rw [hder1.deriv, hder2.deriv]
  field_simp
  ring

end FermiOccupationsAndTheExchangeIntegral
